import Mathlib

/-!
# Hydrogen–deuterium exchange carried by atoms: initial rate and local orders

H₂ and D₂, diluted in N₂, exchange atoms through H + D₂ → HD + D (rate constant u1) and D + H₂ → HD + H (rate constant u2), with q = u2/u1. HD is still negligible. Dissociation and recombination have the same rate constants for both isotopes and balance each other. The H₂ and D₂ densities are x and y, their sum is cs, and g is the H₂ fraction x/cs. The H and D atom densities are hs and ds, with sum As = √(Ks·cs), where Ks is the dissociation rate constant divided by the recombination rate constant. Rxy is the steady HD formation rate when exchange is much faster than recombination, and Phi = Rxy/(2·u1·cs·As). The frequencies per atom are aa = u1·y for H reacting with D₂, bb = u2·x for D reacting with H₂, and es for recombination.
-/

open Real

namespace HydrogenDeuteriumExchangeCarriedByAtoms

/-- The reciprocal of the rate factor Phi is the sum of the reciprocals of q·g and 1 − g. -/
theorem inv_rate_factor_eq_sum_of_reciprocals (g q Phi : ℝ) (hg : 0 < g) (hq : 0 < q) (hne : 1 - g + q * g ≠ 0) (hne1 : Phi ≠ 0)
    (hne2 : 1 - g ≠ 0) (ePhi : Phi = q * g * (1 - g) / (1 - g + q * g)) :
    1 / Phi = 1 / (q * g) + 1 / (1 - g) := by
  subst ePhi
  field_simp

/-- The local orders of the HD formation rate in H₂ and in D₂ add up to 3/2. -/
theorem local_orders_sum_to_three_halves (u1 u2 x y Ks Rxy : ℝ) (hu1 : 0 < u1) (hu2 : 0 < u2) (hx : 0 < x) (hy : 0 < y)
    (hKs : 0 < Ks) (eRxy : Rxy = 2 * u1 * u2 * x * y * √(Ks * (x + y)) / (u1 * y + u2 * x)) :
    x * deriv (fun x ↦ 2 * u1 * u2 * x * y * √(Ks * (x + y)) / (u1 * y + u2 * x)) x / Rxy + y * deriv (fun y ↦ 2 * u1 * u2 * x * y * √(Ks * (x + y)) / (u1 * y + u2 * x)) y / Rxy = 3 / 2 := by
  subst eRxy
  have hder1 : HasDerivAt (fun x ↦ 2 * u1 * u2 * x * y * √(Ks * (x + y)) / (u1 * y + u2 * x)) _ x :=
    ((((hasDerivAt_id' _).const_mul (2 * u1 * u2)).mul_const y).fun_mul ((((hasDerivAt_id' _).add_const y).const_mul Ks).sqrt (by positivity))).fun_div (((hasDerivAt_id' _).const_mul u2).const_add (u1 * y)) (by positivity)
  have hder2 : HasDerivAt (fun y ↦ 2 * u1 * u2 * x * y * √(Ks * (x + y)) / (u1 * y + u2 * x)) _ y :=
    (((hasDerivAt_id' _).const_mul (2 * u1 * u2 * x)).fun_mul ((((hasDerivAt_id' _).const_add x).const_mul Ks).sqrt (by positivity))).fun_div (((hasDerivAt_id' _).const_mul u1).add_const (u2 * x)) (by positivity)
  rw [hder1.deriv, hder2.deriv]
  field_simp
  rw [Real.sq_sqrt (by positivity)]
  ring

end HydrogenDeuteriumExchangeCarriedByAtoms
